import Mathlib

/-!
# Parasitic etching by leftover gas after a purge

Gas A is dosed into a reactor and purged for a time tp, then gas B is supplied in a long pulse. The gases are ideal and well mixed, and a pump removes them at a constant volumetric rate; tau is the reactor volume divided by this rate. pa is the partial pressure of A when its valve closes, and pb is the plateau partial pressure of B. The time s counts from the closing of the A valve for gas A, and from the opening of the B valve for gas B. Where both gases are present, they etch the film at an extra rate of kk times the product of their partial pressures. Gas consumption by reactions is neglected. The extra thickness removed per switch from A to B is then kk·pa·pb·tau·exp(−tp/tau)/2.
-/

open Real

namespace ParasiticEtchingByLeftoverGasAfter

/-- The partial pressure of A, pa·exp(−s/tau), changes in time at a rate equal to minus its current value divided by tau. -/
theorem leftover_gas_decay_satisfies_pump_balance (s tau pa : ℝ) (hs : 0 < s) (htau : 0 < tau) (hpa : 0 < pa) :
    deriv (fun s ↦ pa * exp ((-s) / tau)) s = (-pa) * exp ((-s) / tau) / tau := by
  have hder : HasDerivAt (fun s ↦ pa * exp ((-s) / tau)) _ s :=
    ((hasDerivAt_id' _).fun_neg.div_const tau).exp.const_mul pa
  rw [hder.deriv]
  ring

/-- The partial pressure of B, pb·(1 − exp(−s/tau)), rises at a rate equal to its remaining distance from the plateau divided by tau. -/
theorem incoming_gas_rise_satisfies_supply_and_pump_balance (s tau pb : ℝ) (hs : 0 < s) (htau : 0 < tau) (hpb : 0 < pb) :
    deriv (fun s ↦ pb * (1 - exp ((-s) / tau))) s = (pb - pb * (1 - exp ((-s) / tau))) / tau := by
  have hder : HasDerivAt (fun s ↦ pb * (1 - exp ((-s) / tau))) _ s :=
    (((hasDerivAt_id' _).fun_neg.div_const tau).exp.const_sub 1).const_mul pb
  rw [hder.deriv]
  ring

/-- The logarithmic derivative of the extra thickness per switch with respect to ln tau is 1 + tp/tau, with the purge time, both pressures and the rate coefficient held fixed. -/
theorem log_sensitivity_of_extra_thickness_to_time_constant (tau tp kk pa pb : ℝ) (htau : 0 < tau) (htp : 0 < tp) (hkk : 0 < kk) (hpa : 0 < pa)
    (hpb : 0 < pb) :
    tau * deriv (fun tau ↦ log (kk * pa * pb * tau * exp ((-tp) / tau) / 2)) tau = 1 + tp / tau := by
  have hder : HasDerivAt (fun tau ↦ log (kk * pa * pb * tau * exp ((-tp) / tau) / 2)) _ tau :=
    ((((hasDerivAt_id' _).const_mul (kk * pa * pb)).fun_mul ((hasDerivAt_const _ (-tp)).fun_div (hasDerivAt_id' _) (by positivity)).exp).div_const 2).log (by positivity)
  rw [hder.deriv]
  field_simp
  ring

end ParasiticEtchingByLeftoverGasAfter
